import Mathlib

/-!
# Blister test with film stretching: rim conditions and the first toughness correction

A linearly elastic membrane (Young's modulus E, thickness h, Poisson's ratio nus) under equibiaxial residual tension Ns, a force per unit length, is bonded to a rigid substrate outside a circle of radius a and inflated by pressure p to volume V. Strains and slopes are small. Ks = Eh is the stretching stiffness, msym = 1/(1−nus), and Gs is the energy release rate.

At radius r, let x = r²/a². The radial tension divided by Ns, n(x), obeys (xn)″ = −λ/n², where λ = Ks·p²a²/(32·Ns³), and the rim condition 2·msym·n′(1) + n(1) = 1. Primes and deriv mean d/dx.

Expanding n = 1 + λn₁ + λ²n₂ + … gives the coefficient in Gs = c·pV/(πa²) as c ≈ 1 + k1s·λ/4, where k1s = msym + 1/6. To leading order, λ = Ks·Gs/(4·Ns²).
-/

open Real

namespace BlisterTestWithFilmStretchingRim

/-- The first-order coefficient of the normalized radial tension, n₁(x) = msym + (1 − x)/2, satisfies the rim condition 2·msym·n₁′(1) = −n₁(1). -/
theorem first_order_tension_satisfies_rim_condition (msym : ℝ) (hmsym : 0 < msym) :
    2 * msym * deriv (fun x ↦ msym + (1 - x) / 2) 1 = -(msym + (1 - 1) / 2) := by
  have hder : HasDerivAt (fun x ↦ msym + (1 - x) / 2) _ 1 :=
    (((hasDerivAt_id' _).const_sub 1).div_const 2).const_add msym
  rw [hder.deriv]
  ring

/-- The second-order coefficient of the normalized radial tension, n₂(x) = −2·msym² − 4·msym/3 − 1/3 + (msym + 1/2)·x − x²/6, satisfies the rim condition 2·msym·n₂′(1) = −n₂(1). -/
theorem second_order_tension_satisfies_rim_condition (msym : ℝ) (hmsym : 0 < msym) :
    2 * msym * deriv (fun x ↦ (-2) * msym ^ 2 - 4 * msym / 3 - 1 / 3 + (msym + 1 / 2) * x - x ^ 2 / 6) 1 = -((-2) * msym ^ 2 - 4 * msym / 3 - 1 / 3 + (msym + 1 / 2) * 1 - 1 ^ 2 / 6) := by
  have hder : HasDerivAt (fun x ↦ (-2) * msym ^ 2 - 4 * msym / 3 - 1 / 3 + (msym + 1 / 2) * x - x ^ 2 / 6) _ 1 :=
    (((hasDerivAt_id' _).const_mul (msym + 1 / 2)).const_add ((-2) * msym ^ 2 - 4 * msym / 3 - 1 / 3)).fun_sub (((hasDerivAt_id' _).fun_pow 2).div_const 6)
  rw [hder.deriv]
  ring

/-- With k1s = msym + 1/6 and nus = 1 − 1/msym, the correction term k1s·λ/4 evaluated at λ = Ks·Gs/(4·Ns²) equals Gs·(7 − nus)·Ks/(96·(1 − nus)·Ns²). -/
theorem first_correction_in_terms_of_energy_release_rate (Ns Ks msym Gs k1s nus : ℝ) (hNs : 0 < Ns) (hKs : 0 < Ks) (hmsym : 0 < msym)
    (hGs : 0 < Gs) (hne : 96 * (1 - nus) * Ns ^ 2 ≠ 0) (ek1s : k1s = msym + 1 / 6)
    (enus : nus = 1 - 1 / msym) :
    k1s / 4 * Ks * Gs / (4 * Ns ^ 2) = Gs * (7 - nus) * Ks / (96 * (1 - nus) * Ns ^ 2) := by
  subst enus ek1s
  field_simp
  ring

end BlisterTestWithFilmStretchingRim
